import Mathlib

/-!
# Laser heating of a surface to its melting point: two steps toward the threshold power and energy

A Gaussian laser pulse of constant power and duration t_p is absorbed at the surface of a uniform half-space. The solid obeys Fourier's law with constant diffusivity D and volumetric heat capacity C. It loses no heat and takes up no latent heat before melting.

In the first theorem, aa is the beam's 1/e intensity radius a, and bb = √(4Dτ) is the diffusion width of heat deposited a time τ earlier. Along one surface axis, measured from the beam centre, xp is the coordinate of deposition and x that of observation.

In the second, u = √(4Dt_p/a²) is the square root of the dimensionless pulse duration. The absorbed energy that just raises the spot centre by ΔT_m, to the melting temperature, is (π^(3/2)/4)·C·a³·ΔT_m·u²/arctan u; this formula is background and is not proved here.
-/

open Real

namespace LaserHeatingOfASurfaceTo

/-- For positive widths aa and bb, the sum xp²/aa² + (x − xp)²/bb² from the Gaussian exponents of the beam and the diffusion kernel equals a completed square in xp, centred at aa²·x/(aa² + bb²), plus the term x²/(aa² + bb²), in which the squared widths add. -/
theorem beam_and_diffusion_exponents_complete_square (aa bb x xp : ℝ) (haa : 0 < aa) (hbb : 0 < bb) :
    xp ^ 2 / aa ^ 2 + (x - xp) ^ 2 / bb ^ 2 = (aa ^ 2 + bb ^ 2) / (aa ^ 2 * bb ^ 2) * (xp - aa ^ 2 * x / (aa ^ 2 + bb ^ 2)) ^ 2 + x ^ 2 / (aa ^ 2 + bb ^ 2) := by
  field_simp
  ring

/-- For u > 0, the factor u²/arctan u of the threshold energy has the derivative u·(2 arctan u − u/(1 + u²))/(arctan u)² with respect to u. -/
theorem threshold_energy_factor_derivative (u : ℝ) (hu : 0 < u) :
    deriv (fun u ↦ u ^ 2 / arctan u) u = u * (2 * arctan u - u / (1 + u ^ 2)) / (arctan u) ^ 2 := by
  have hder : HasDerivAt (fun u ↦ u ^ 2 / arctan u) _ u :=
    ((hasDerivAt_id' _).fun_pow 2).fun_div (hasDerivAt_id' _).arctan (by positivity)
  rw [hder.deriv]
  ring

end LaserHeatingOfASurfaceTo
